import Mathlib

/-!
# Capillary chemical potential of a pyramidal island and strain energy density of a stretched cubic film

A square pyramid sits on a flat film of the same material. L is its base edge and t = tan θ the slope of its facets, so its volume is L³t/6. G is the surface cost per base area: the facet surface energy per area times sec θ, minus the surface energy per area of the film that the pyramid covers. The total surface cost is G·L², and G is taken as positive and independent of L.

Separately, a flat (001) film of a cubic crystal is stretched equally along both in-plane cube axes. s1 > 0 is this tensile in-plane strain, and c11 and c12 are the elastic constants, both positive. The film is linearly elastic and free of shear strain. Its normal stress is zero, which gives the normal strain −2·c12·s1/c11.
-/

open Real

namespace CapillaryChemicalPotentialOfAPyramidal

/-- For a square pyramid of fixed facet slope, the derivative of the surface cost with respect to the base edge, divided by that of the volume, is 4G/(L·t). This ratio is the capillary part of the island's chemical potential per volume. -/
theorem capillary_chemical_potential_of_square_pyramid (L t G : ℝ) (hL : 0 < L) (ht : 0 < t) (hG : 0 < G)
    (hne : deriv (fun L ↦ L ^ 3 * t / 6) L ≠ 0) :
    deriv (fun L ↦ G * L ^ 2) L / deriv (fun L ↦ L ^ 3 * t / 6) L = 4 * G / (L * t) := by
  have hder1 : HasDerivAt (fun L ↦ G * L ^ 2) _ L :=
    ((hasDerivAt_id' _).fun_pow 2).const_mul G
  have hder2 : HasDerivAt (fun L ↦ L ^ 3 * t / 6) _ L :=
    (((hasDerivAt_id' _).fun_pow 3).mul_const t).div_const 6
  rw [hder1.deriv, hder2.deriv]
  field_simp
  ring

/-- With the normal strain −2·c12·s1/c11, the elastic energy density of the stretched cubic film equals (c11 + c12 − 2·c12²/c11)·s1². -/
theorem strain_energy_density_of_biaxially_stretched_film (c11 c12 s1 : ℝ) (hc11 : 0 < c11) (hc12 : 0 < c12) (hs1 : 0 < s1) :
    c11 * (2 * s1 ^ 2 + ((-2) * c12 * s1 / c11) ^ 2) / 2 + c12 * (s1 ^ 2 + 2 * s1 * ((-2) * c12 * s1 / c11)) = (c11 + c12 - 2 * c12 ^ 2 / c11) * s1 ^ 2 := by
  field_simp
  ring

end CapillaryChemicalPotentialOfAPyramidal
